import Mathlib

/-!
# Slopes of the E and 1/E lifetime laws for dielectric breakdown at the stress voltage

The lifetime of a gate dielectric before breakdown depends on the gate voltage, whose positive magnitude is v. The dielectric field is taken as proportional to v. The E model then sets the lifetime proportional to exp(−γv), and the 1/E model sets it proportional to exp(G/v), with prefactors that do not depend on v. The theorems use the exponential factors without these prefactors. The stress voltage is vm > 0, and n > 0 is the exponent of a power law with lifetime proportional to v^(−n), whose logarithmic slope at vm is −n/vm. The constants of the two models are set to γ = n/vm and G = n·vm. Slopes are derivatives of the natural logarithm with respect to v, taken at v = vm.
-/

open Real

namespace SlopesOfTheEAndE

/-- For the E model with γ = n/vm, the logarithm of the exponential lifetime factor has the slope −n/vm at the stress voltage. -/
theorem e_model_log_slope_at_stress (n vm : ℝ) (hn : 0 < n) (hvm : 0 < vm) :
    deriv (fun v ↦ log (exp ((-(n / vm)) * v))) vm = (-n) / vm := by
  have hder : HasDerivAt (fun v ↦ log (exp ((-(n / vm)) * v))) _ vm :=
    ((hasDerivAt_id' _).const_mul (-(n / vm))).exp.log (by positivity)
  rw [hder.deriv]
  field_simp

/-- For the 1/E model with G = n·vm, the logarithm of the exponential lifetime factor has the slope −n/vm at the stress voltage. -/
theorem inverse_e_model_log_slope_at_stress (n vm : ℝ) (hn : 0 < n) (hvm : 0 < vm) :
    deriv (fun v ↦ log (exp (n * vm / v))) vm = (-n) / vm := by
  have hder : HasDerivAt (fun v ↦ log (exp (n * vm / v))) _ vm :=
    ((hasDerivAt_const _ (n * vm)).fun_div (hasDerivAt_id' _) (by positivity)).exp.log (by positivity)
  rw [hder.deriv]
  field_simp
  ring

end SlopesOfTheEAndE
